import Mathlib

/-!
# Steady nucleation of silicon on a mask: adatoms, dimers and stable trimers

Silicon nucleates on a mask of equivalent sites, sparsely covered by adatoms and dimers. Adatoms arrive, desorb and hop; clusters neither move nor desorb; dimers can break; trimers are stable nuclei. Encounter rates are products of coverages times the capture coefficient ws. Detailed balance fixes the break-up rate per dimer at ws/Ks, where Ks (also Kb) is the dimer equilibrium constant.

Per site, th and d2 are the numbers of adatoms and dimers, fs is the arrival rate and js the steady nucleation rate. An adatom desorbs at the rate 1/ta. The dimensionless variables are xs = th/(fs·ta), ys = 1/xs, qs = Ks·fs·ta and es = 3·ws·fs·ta². Further, bb = 1/kT; ea is the desorption energy, ed the diffusion barrier and eb the dimer binding energy; ub is the probability that a dimer grows rather than breaks, and gb = 3 − ub.
-/

open Real

namespace SteadyNucleationOfSiliconOnA

/-- At the dimer coverage d2 = Ks·th²/(1 + Ks·th), the loss of dimers by break-up and by capture of a third atom equals their formation rate ws·th². -/
theorem dimer_loss_equals_dimer_formation (th ws Ks d2 : ℝ) (hth : 0 < th) (hws : 0 < ws) (hKs : 0 < Ks)
    (ed2 : d2 = Ks * th ^ 2 / (1 + Ks * th)) :
    ws * d2 / Ks + ws * th * d2 = ws * th ^ 2 := by
  subst ed2
  field_simp

/-- At the steady dimer coverage, the trimer formation rate ws·th·d2 equals js = ws·Ks·th³/(1 + Ks·th). -/
theorem trimer_formation_rate_at_steady_dimer_coverage (th ws Ks d2 js : ℝ) (hth : 0 < th) (hws : 0 < ws) (hKs : 0 < Ks)
    (ed2 : d2 = Ks * th ^ 2 / (1 + Ks * th)) (ejs : js = ws * Ks * th ^ 3 / (1 + Ks * th)) :
    ws * th * d2 = js := by
  subst ejs ed2
  ring

/-- The steady nucleation rate is the dimer formation rate times the probability that a dimer captures a third atom before it breaks. -/
theorem nucleation_rate_eq_dimer_formation_times_capture_probability (th ws Ks js : ℝ) (hth : 0 < th) (hws : 0 < ws) (hKs : 0 < Ks)
    (ejs : js = ws * Ks * th ^ 3 / (1 + Ks * th)) :
    ws * th ^ 2 * (ws * th / (ws * th + ws / Ks)) = js := by
  subst ejs
  field_simp
  ring

/-- At the steady dimer coverage, the rate at which adatoms are used to form dimers and trimers, less the rate at which dimer break-up returns them, is three times the nucleation rate. -/
theorem net_adatom_loss_to_clusters_eq_three_times_nucleation_rate (th ws Ks d2 js : ℝ) (hth : 0 < th) (hws : 0 < ws) (hKs : 0 < Ks)
    (ed2 : d2 = Ks * th ^ 2 / (1 + Ks * th)) (ejs : js = ws * Ks * th ^ 3 / (1 + Ks * th)) :
    2 * ws * th ^ 2 - 2 * ws * d2 / Ks + ws * th * d2 = 3 * js := by
  subst ejs ed2
  field_simp
  ring

/-- At the adatom coverage xs·fs·ta, the desorption rate plus three times the nucleation rate, all divided by the arrival rate, equals xs + es·qs·xs³/(1 + qs·xs), with es and qs written out. -/
theorem adatom_loss_in_dimensionless_form (ws Ks fs ta xs : ℝ) (hws : 0 < ws) (hKs : 0 < Ks) (hfs : 0 < fs) (hta : 0 < ta)
    (hxs : 0 < xs) :
    (xs * fs * ta / ta + 3 * (ws * Ks * (xs * fs * ta) ^ 3 / (1 + Ks * (xs * fs * ta)))) / fs = xs + 3 * ws * fs * ta ^ 2 * (Ks * fs * ta) * xs ^ 3 / (1 + Ks * fs * ta * xs) := by
  field_simp

/-- The residual 1 − xs − es·qs·xs³/(1 + qs·xs) of the atom balance, written with xs = 1/ys and multiplied by ys²·(ys + qs), equals the cubic ys·(ys − 1)·(ys + qs) − es·qs. -/
theorem atom_balance_residual_as_cubic (qs es ys : ℝ) (hqs : 0 < qs) (hes : 0 < es) (hys : 0 < ys) :
    (1 - 1 / ys - es * qs / ys ^ 3 / (1 + qs / ys)) * ys ^ 2 * (ys + qs) = ys * (ys - 1) * (ys + qs) - es * qs := by
  field_simp

/-- At the adatom coverage xs·fs·ta, the nucleation rate is ws·Ks·(fs·ta)³, the power law for critical size 2, times the factor xs³/(1 + qs·xs), with qs written out. -/
theorem nucleation_rate_eq_power_law_times_correction (ws Ks fs ta xs : ℝ) (hws : 0 < ws) (hKs : 0 < Ks) (hfs : 0 < fs) (hta : 0 < ta)
    (hxs : 0 < xs) :
    ws * Ks * (xs * fs * ta) ^ 3 / (1 + Ks * (xs * fs * ta)) = ws * Ks * (fs * ta) ^ 3 * xs ^ 3 / (1 + Ks * fs * ta * xs) := by
  ring

/-- The expression gb·ea + (1 − ub)·eb − ed for the apparent energy in the desorption-limited regime is the average of eb + 3·ea − ed (critical size 2) and 2·ea − ed (critical size 1), with weights 1 − ub and ub. -/
theorem desorption_limited_apparent_energy_as_weighted_average (th bb ea ed eb Kb ub gb : ℝ) (hth : 0 < th) (hbb : 0 < bb) (hea : 0 < ea) (hed : 0 < ed)
    (heb : 0 < eb) (eKb : Kb = exp (eb * bb)) (eub : ub = Kb * th / (1 + Kb * th))
    (egb : gb = 3 - ub) :
    gb * ea + (1 - ub) * eb - ed = (1 - ub) * (eb + 3 * ea - ed) + ub * (2 * ea - ed) := by
  subst egb eub eKb
  ring

/-- The reciprocal of the steady nucleation rate is the sum of the reciprocals of two rates: the dimer formation rate ws·th², and the trimer formation rate ws·Ks·th³ at the equilibrium dimer coverage. -/
theorem reciprocal_nucleation_rate_eq_sum_over_steps (th ws Ks js : ℝ) (hth : 0 < th) (hws : 0 < ws) (hKs : 0 < Ks)
    (ejs : js = ws * Ks * th ^ 3 / (1 + Ks * th)) :
    1 / js = 1 / (ws * th ^ 2) + 1 / (ws * Ks * th ^ 3) := by
  subst ejs
  field_simp
  ring

/-- In units of the power law for critical size 2, the power law for critical size 1, which is 1/qs, times its correction factor xs²/(1 + 1/(qs·xs)) equals xs³/(1 + qs·xs), the correction factor for critical size 2. -/
theorem corrected_rates_for_critical_sizes_one_and_two_agree (qs xs : ℝ) (hqs : 0 < qs) (hxs : 0 < xs) :
    1 / qs * xs ^ 2 / (1 + 1 / (qs * xs)) = xs ^ 3 / (1 + qs * xs) := by
  field_simp
  ring

end SteadyNucleationOfSiliconOnA
